import Mathlib

/-!
# Methane, hydrogen and the graphite limit in metal-organic growth

A metal-organic compound reacts with hydrogen to give a pure solid metal, free of carbon and hydrogen, and an ideal gas of CH₄ and H₂ only. The total gas pressure is ps, and u is the fraction of the hydrogen atoms in the gas that is present as H₂. In equilibrium with graphite, p(H₂)²/p(CH₄) has the value K, a pressure in the same unit as ps. Its natural logarithm is lk, and ul = √(K/(K + 4 ps)) is the value of u at this equilibrium. Without graphite, the ratio of carbon atoms to hydrogen atoms in the supply is ru = (1 − u)/4. For a supply of nickelocene, Ni(C₅H₅)₂, and H₂, this ratio corresponds to 5(1/ru − 1) moles of H₂ per mole of nickelocene.
-/

open Real

namespace MethaneHydrogenAndTheGraphiteLimit

/-- With the partial pressures p(H₂) = 2 ps u/(1 + u) and p(CH₄) = ps (1 − u)/(1 + u), the quotient p(H₂)²/p(CH₄) equals 4 ps u²/(1 − u²). -/
theorem pressure_quotient_from_hydrogen_fraction (ps u : ℝ) (hps : 0 < ps) (hu : 0 < u) (hne : ps * (1 - u) / (1 + u) ≠ 0)
    (hne1 : 1 - u ^ 2 ≠ 0) :
    (2 * ps * u / (1 + u)) ^ 2 / (ps * (1 - u) / (1 + u)) = 4 * ps * u ^ 2 / (1 - u ^ 2) := by
  grind

/-- The hydrogen feed per mole of nickelocene at the ratio ru differs from the 15 moles for complete conversion of the ligands to methane by 20u/(1 − u) moles. -/
theorem nickelocene_hydrogen_excess_over_stoichiometric (u ru : ℝ) (hu : 0 < u) (hne : ru ≠ 0) (hne1 : 1 - u ≠ 0) (eru : ru = (1 - u) / 4) :
    5 * (1 / ru - 1) - 15 = 20 * u / (1 - u) := by
  subst eru
  field_simp
  ring

/-- At the ratio ru, the mole fraction of nickelocene in its feed with H₂ is (1 − u)/(4(4 + u)). -/
theorem nickelocene_mole_fraction_in_feed (u ru : ℝ) (hu : 0 < u) (hne : 1 + 5 * (1 / ru - 1) ≠ 0) (hne1 : ru ≠ 0)
    (eru : ru = (1 - u) / 4) :
    1 / (1 + 5 * (1 / ru - 1)) = (1 - u) / (4 * (4 + u)) := by
  subst eru
  grind

end MethaneHydrogenAndTheGraphiteLimit
